import Mathlib

/-!
# Stockholder weights and the iterative Hirshfeld step in a two-region model of MgO

A model of rocksalt MgO has sN valence electrons per formula unit: sn in region 1 (around Mg) and sN − sn in region 2 (around O). Densities are uniform within each region. The Mg reference density holds sm electrons, a fraction sa of them in region 1. The O reference holds sN − sm electrons, a fraction sb of them in region 1. Their sum, the promolecule, has P1 electrons in region 1 and P2 in region 2. Hirshfeld's stockholder rule gives Mg the same fraction of each region's electrons as it contributes to the promolecule there; these weights are sm·sa/P1 and sm·(1 − sa)/P2. The iterative Hirshfeld scheme replaces sm by the resulting Mg population, with sa and sb assumed independent of sm. The parameters are taken to be positive and the denominators nonzero.
-/

open Real

namespace StockholderWeightsAndTheIterativeHirshfeld

/-- The stockholder weight of Mg in region 1 minus its weight in region 2 equals sm·(sN − sm)·(sa − sb)/(P1·P2). -/
theorem stockholder_weight_difference (sa sb sm sN P1 P2 : ℝ) (hsa : 0 < sa) (hsb : 0 < sb) (hsm : 0 < sm) (hsN : 0 < sN)
    (hne : P1 ≠ 0) (hne1 : P2 ≠ 0) (hne2 : P1 * P2 ≠ 0) (eP1 : P1 = sm * sa + (sN - sm) * sb)
    (eP2 : P2 = sm * (1 - sa) + (sN - sm) * (1 - sb)) :
    sm * sa / P1 - sm * (1 - sa) / P2 = sm * (sN - sm) * (sa - sb) / (P1 * P2) := by
  subst eP2 eP1
  field_simp
  ring

/-- For sa ≠ sb, one Hirshfeld iteration changes the Mg population from sm by K·(m* − sm), where K = sm·(sN − sm)·(sa − sb)²/(P1·P2) and m* = (sn − sN·sb)/(sa − sb). -/
theorem hirshfeld_step_eq_factor_mul_distance_to_fixed_point (sn sa sb sm sN P1 P2 : ℝ) (hsn : 0 < sn) (hsa : 0 < sa) (hsb : 0 < sb) (hsm : 0 < sm)
    (hsN : 0 < sN) (hne : P1 ≠ 0) (hne1 : P2 ≠ 0) (hne2 : P1 * P2 ≠ 0) (hne3 : sa - sb ≠ 0)
    (eP1 : P1 = sm * sa + (sN - sm) * sb) (eP2 : P2 = sm * (1 - sa) + (sN - sm) * (1 - sb)) :
    sn * sm * sa / P1 + (sN - sn) * sm * (1 - sa) / P2 - sm = sm * (sN - sm) * (sa - sb) ^ 2 / (P1 * P2) * ((sn - sN * sb) / (sa - sb) - sm) := by
  subst eP2 eP1
  field_simp
  ring

/-- The product P1·P2 of the promolecule's electron counts in the two regions equals sm·(sN − sm)·(sa − sb)² plus sN·[sm·sa·(1 − sa) + (sN − sm)·sb·(1 − sb)]. -/
theorem promolecule_content_product_expansion (sa sb sm sN P1 P2 : ℝ) (hsa : 0 < sa) (hsb : 0 < sb) (hsm : 0 < sm) (hsN : 0 < sN)
    (eP1 : P1 = sm * sa + (sN - sm) * sb) (eP2 : P2 = sm * (1 - sa) + (sN - sm) * (1 - sb)) :
    P1 * P2 = sm * (sN - sm) * (sa - sb) ^ 2 + sN * (sm * sa * (1 - sa) + (sN - sm) * sb * (1 - sb)) := by
  subst eP2 eP1
  ring

end StockholderWeightsAndTheIterativeHirshfeld
